import Mathlib

/-!
# Trap-limited hydrogen passivation of acceptors in silicon

Hydrogen diffuses into p-type silicon with constant diffusion coefficient Ds and binds permanently to immobile acceptors of uniform density Ns. Each acceptor captures like an absorbing sphere of radius Rs in a steady diffusion field; rho is the distance from its centre. Hs is the mobile hydrogen density: far from the sphere in the capture theorem, held fixed at the crystal surface in the flux balance.

The exposure u is the capture rate constant times the time-integrated local mobile density. With G(u) = u − 1 + exp(−u) and b(u) = u/G(u), y stands for ε·b(u), where ε is the surface mobile density divided by Ns. The bounds on the distance between exposure level u and a higher level differ by the factor √(1+y). For small ε and large surface exposure, the passivated depth at time t is approximately x₀ = √(2·Ds·Hs·t/Ns).
-/

open Real

namespace TrapLimitedHydrogenPassivationOfAcceptors

/-- For the density profile Hs·(1 − Rs/rho), the inward diffusion current through a sphere of radius rho equals 4π·Rs·Ds·Hs, independent of rho. -/
theorem capture_current_of_absorbing_sphere (Ds Hs Rs rho : ℝ) (hDs : 0 < Ds) (hHs : 0 < Hs) (hRs : 0 < Rs) (hrho : 0 < rho) :
    4 * π * rho ^ 2 * Ds * deriv (fun rho ↦ Hs * (1 - Rs / rho)) rho = 4 * π * Rs * Ds * Hs := by
  have hder : HasDerivAt (fun rho ↦ Hs * (1 - Rs / rho)) _ rho :=
    (((hasDerivAt_const _ Rs).fun_div (hasDerivAt_id' _) (by positivity)).const_sub 1).const_mul Hs
  rw [hder.deriv]
  field_simp
  ring

/-- For positive exposure u with G(u) ≠ 0, the derivative of b(u) = u/G(u) with respect to u is ((1 + u)·exp(−u) − 1)/G(u)². -/
theorem derivative_of_exposure_ratio_b (u : ℝ) (hu : 0 < u) (hne : u - 1 + exp (-u) ≠ 0) (hne1 : (u - 1 + exp (-u)) ^ 2 ≠ 0) :
    deriv (fun u ↦ u / (u - 1 + exp (-u))) u = ((1 + u) * exp (-u) - 1) / (u - 1 + exp (-u)) ^ 2 := by
  have hder : HasDerivAt (fun u ↦ u / (u - 1 + exp (-u))) _ u :=
    (hasDerivAt_id' _).fun_div (((hasDerivAt_id' _).sub_const 1).fun_add (hasDerivAt_id' _).fun_neg.exp) hne
  rw [hder.deriv]
  ring

/-- For y > 0, the square of 1 + y/2 exceeds 1 + y, the square of the factor between the distance bounds, by exactly y²/4. -/
theorem squared_linearized_bound_factor_excess (y : ℝ) (hy : 0 < y) :
    (1 + y / 2) ^ 2 - (1 + y) = y ^ 2 / 4 := by
  ring

/-- For t > 0, the depth x₀ = √(2·Ds·Hs·t/Ns) satisfies Ns·dx₀/dt = Ds·Hs/x₀. The rate per unit area at which a front at x₀ fills acceptors equals the flux down a linear density drop from Hs to zero over that depth. -/
theorem square_root_depth_satisfies_flux_balance (t Ds Hs Ns : ℝ) (ht : 0 < t) (hDs : 0 < Ds) (hHs : 0 < Hs) (hNs : 0 < Ns) :
    Ns * deriv (fun t ↦ √(2 * Ds * Hs * t / Ns)) t = Ds * Hs / √(2 * Ds * Hs * t / Ns) := by
  have hder : HasDerivAt (fun t ↦ √(2 * Ds * Hs * t / Ns)) _ t :=
    (((hasDerivAt_id' _).const_mul (2 * Ds * Hs)).div_const Ns).sqrt (by positivity)
  rw [hder.deriv]
  field_simp

end TrapLimitedHydrogenPassivationOfAcceptors
